import Mathlib

/-!
# Stray field of a rippled magnetic layer from currents and from surface charges

In orange-peel coupling, the stray field of one rippled ferromagnetic layer acts on another. The source layer has thickness t1 and uniform magnetisation P along x. Both its surfaces are displaced by hr·sin(qx), where hr is the ripple amplitude and q the wavenumber, with q·hr ≪ 1. The height z is measured from the mean top surface, m is the vacuum permeability μ₀, and the surroundings are nonmagnetic.

Above the layer, to first order in hr, the magnetisation currents give the vector potential

A_y = −(m·P·hr/2)(1 − exp(−q·t1)) exp(−qz) sin(qx),

and the magnetic surface charges give the scalar potential

φ = −(P·hr/2)(1 − exp(−q·t1)) exp(−qz) cos(qx).

These expressions are taken as premises. The theorems compare the fields B = ∇×(A_y ŷ) and H = −∇φ, with all variables, including x and z, assumed positive.
-/

open Real

namespace StrayFieldOfARippledMagnetic

/-- Above the layer, the flux density B_x = −∂A_y/∂z from the magnetisation currents equals μ₀H_x = −μ₀ ∂φ/∂x from the surface charges. -/
theorem stray_field_x_from_currents_eq_from_charges (x z q hr t1 m P : ℝ) (hx : 0 < x) (hz : 0 < z) (hq : 0 < q) (hhr : 0 < hr)
    (ht1 : 0 < t1) (hm : 0 < m) (hP : 0 < P) :
    -deriv (fun z ↦ (-m) * P * hr / 2 * (1 - exp ((-q) * t1)) * exp ((-q) * z) * sin (q * x)) z = (-m) * deriv (fun x ↦ (-P) * hr / 2 * (1 - exp ((-q) * t1)) * exp ((-q) * z) * cos (q * x)) x := by
  have hder1 : HasDerivAt (fun z ↦ (-m) * P * hr / 2 * (1 - exp ((-q) * t1)) * exp ((-q) * z) * sin (q * x)) _ z :=
    (((hasDerivAt_id' _).const_mul (-q)).exp.const_mul ((-m) * P * hr / 2 * (1 - exp ((-q) * t1)))).mul_const (sin (q * x))
  have hder2 : HasDerivAt (fun x ↦ (-P) * hr / 2 * (1 - exp ((-q) * t1)) * exp ((-q) * z) * cos (q * x)) _ x :=
    ((hasDerivAt_id' _).const_mul q).cos.const_mul ((-P) * hr / 2 * (1 - exp ((-q) * t1)) * exp ((-q) * z))
  rw [hder1.deriv, hder2.deriv]
  ring

/-- Above the layer, the flux density B_z = ∂A_y/∂x from the magnetisation currents equals μ₀H_z = −μ₀ ∂φ/∂z from the surface charges. -/
theorem stray_field_z_from_currents_eq_from_charges (x z q hr t1 m P : ℝ) (hx : 0 < x) (hz : 0 < z) (hq : 0 < q) (hhr : 0 < hr)
    (ht1 : 0 < t1) (hm : 0 < m) (hP : 0 < P) :
    deriv (fun x ↦ (-m) * P * hr / 2 * (1 - exp ((-q) * t1)) * exp ((-q) * z) * sin (q * x)) x = (-m) * deriv (fun z ↦ (-P) * hr / 2 * (1 - exp ((-q) * t1)) * exp ((-q) * z) * cos (q * x)) z := by
  have hder1 : HasDerivAt (fun x ↦ (-m) * P * hr / 2 * (1 - exp ((-q) * t1)) * exp ((-q) * z) * sin (q * x)) _ x :=
    ((hasDerivAt_id' _).const_mul q).sin.const_mul ((-m) * P * hr / 2 * (1 - exp ((-q) * t1)) * exp ((-q) * z))
  have hder2 : HasDerivAt (fun z ↦ (-P) * hr / 2 * (1 - exp ((-q) * t1)) * exp ((-q) * z) * cos (q * x)) _ z :=
    (((hasDerivAt_id' _).const_mul (-q)).exp.const_mul ((-P) * hr / 2 * (1 - exp ((-q) * t1)))).mul_const (cos (q * x))
  rw [hder1.deriv, hder2.deriv]
  ring

end StrayFieldOfARippledMagnetic
